import Mathlib

/-!
# Tungsten oxide that grows and volatilises at once: settled thickness and settling time

Planar tungsten is exposed to O₂ and HF. WO₃ grows by quasi-steady oxygen diffusion through itself, while its outer surface leaves as WO₂F₂. The oxide thickness x obeys dx/dt = b/(2x) − w, with t the time. Here b is the parabolic growth constant (without removal, x² = bt from a bare surface) and w the constant thickness removed per unit time. Growth and removal balance at the steady thickness b/(2w). Small deviations from it decay with the settling time b/(2w²).

Both constants are assumed to follow Arrhenius laws, b ∝ exp(−ea/th) and w ∝ exp(−ec/th). Here th is the absolute temperature, and ea and ec are the activation energies of growth and removal, each divided by the Boltzmann constant. The temperature-independent prefactors are set to 1 in the theorems. The quantities b, w, ea, ec and th are positive.
-/

open Real

namespace TungstenOxideThatGrowsAndVolatilises

/-- At the steady thickness x = b/(2w), the derivative of the net growth rate b/(2x) − w with respect to the thickness x is −2w²/b. -/
theorem net_growth_rate_slope_at_steady_thickness (b w : ℝ) (hb : 0 < b) (hw : 0 < w) :
    deriv (fun x ↦ b / (2 * x) - w) (b / (2 * w)) = (-2) * w ^ 2 / b := by
  have hder : HasDerivAt (fun x ↦ b / (2 * x) - w) _ (b / (2 * w)) :=
    ((hasDerivAt_const _ b).fun_div ((hasDerivAt_id' _).const_mul 2) (by positivity)).sub_const w
  rw [hder.deriv]
  field_simp
  ring

/-- With b = exp(−ea/th) and w = exp(−ec/th), the logarithm of the steady thickness b/(2w) has the derivative (ea − ec)/th² with respect to the temperature th. -/
theorem temperature_derivative_of_log_steady_thickness (ea ec th : ℝ) (hea : 0 < ea) (hec : 0 < ec) (hth : 0 < th) :
    deriv (fun th ↦ log (exp ((-ea) / th) / (2 * exp ((-ec) / th)))) th = (ea - ec) / th ^ 2 := by
  have hder : HasDerivAt (fun th ↦ log (exp ((-ea) / th) / (2 * exp ((-ec) / th)))) _ th :=
    (((hasDerivAt_const _ (-ea)).fun_div (hasDerivAt_id' _) (by positivity)).exp.fun_div (((hasDerivAt_const _ (-ec)).fun_div (hasDerivAt_id' _) (by positivity)).exp.const_mul 2) (by positivity)).log (by positivity)
  rw [hder.deriv]
  field_simp
  ring

/-- With b = exp(−ea/th) and w = exp(−ec/th), the logarithm of the settling time b/(2w²) has the derivative (ea − 2·ec)/th² with respect to the temperature th. -/
theorem temperature_derivative_of_log_settling_time (ea ec th : ℝ) (hea : 0 < ea) (hec : 0 < ec) (hth : 0 < th) :
    deriv (fun th ↦ log (exp ((-ea) / th) / (2 * (exp ((-ec) / th)) ^ 2))) th = (ea - 2 * ec) / th ^ 2 := by
  have hder : HasDerivAt (fun th ↦ log (exp ((-ea) / th) / (2 * (exp ((-ec) / th)) ^ 2))) _ th :=
    (((hasDerivAt_const _ (-ea)).fun_div (hasDerivAt_id' _) (by positivity)).exp.fun_div ((((hasDerivAt_const _ (-ec)).fun_div (hasDerivAt_id' _) (by positivity)).exp.fun_pow 2).const_mul 2) (by positivity)).log (by positivity)
  rw [hder.deriv]
  field_simp
  ring

end TungstenOxideThatGrowsAndVolatilises
